import Mathlib

/-!
# Indium capture at the two steps of a terrace and the inference of attachment lengths

Indium adatoms land uniformly on a terrace, diffuse, and attach irreversibly to the ascending step at x = 0 or the descending step at x = Lt. Their density is steady, without desorption or nucleation. Lt is the terrace width, Fx the arrival rate per area and Dx the diffusion coefficient. The attachment lengths u (ascending step) and w (descending step) are Dx divided by the attachment rate coefficient of the step. The differentiated function of x is the adatom density. fup is the fraction of the indium that joins the ascending step.

For terraces of widths La and Lb, ya and yb are the values of 1/(2·fup − 1). They yield the attachment lengths dus (ascending) and dds (descending), with sum Ss and difference Ds = dds − dus. y0s is the value at zero width of the straight line through both readings.
-/

open Real

namespace IndiumCaptureAtTheTwoSteps

/-- At the ascending step, the adatom density equals the attachment length u times the density gradient. -/
theorem density_satisfies_ascending_step_condition (Lt Fx Dx u w : ℝ) (hLt : 0 < Lt) (hFx : 0 < Fx) (hDx : 0 < Dx) (hu : 0 < u) (hw : 0 < w) :
    u * deriv (fun x ↦ Fx * Lt / Dx * (Lt / 2 + w) / (Lt + u + w) * (x + u) - Fx * x ^ 2 / (2 * Dx)) 0 = Fx * Lt / Dx * (Lt / 2 + w) / (Lt + u + w) * (0 + u) - Fx * 0 ^ 2 / (2 * Dx) := by
  have hder : HasDerivAt (fun x ↦ Fx * Lt / Dx * (Lt / 2 + w) / (Lt + u + w) * (x + u) - Fx * x ^ 2 / (2 * Dx)) _ 0 :=
    (((hasDerivAt_id' _).add_const u).const_mul (Fx * Lt / Dx * (Lt / 2 + w) / (Lt + u + w))).fun_sub ((((hasDerivAt_id' _).fun_pow 2).const_mul Fx).div_const (2 * Dx))
  rw [hder.deriv]
  ring

/-- At the descending step, the adatom density equals the attachment length w times the negative of the density gradient. -/
theorem density_satisfies_descending_step_condition (Lt Fx Dx u w : ℝ) (hLt : 0 < Lt) (hFx : 0 < Fx) (hDx : 0 < Dx) (hu : 0 < u) (hw : 0 < w) :
    (-w) * deriv (fun x ↦ Fx * Lt / Dx * (Lt / 2 + w) / (Lt + u + w) * (x + u) - Fx * x ^ 2 / (2 * Dx)) Lt = Fx * Lt / Dx * (Lt / 2 + w) / (Lt + u + w) * (Lt + u) - Fx * Lt ^ 2 / (2 * Dx) := by
  have hder : HasDerivAt (fun x ↦ Fx * Lt / Dx * (Lt / 2 + w) / (Lt + u + w) * (x + u) - Fx * x ^ 2 / (2 * Dx)) _ Lt :=
    (((hasDerivAt_id' _).add_const u).const_mul (Fx * Lt / Dx * (Lt / 2 + w) / (Lt + u + w))).fun_sub ((((hasDerivAt_id' _).fun_pow 2).const_mul Fx).div_const (2 * Dx))
  rw [hder.deriv]
  field_simp
  ring

/-- The diffusive flux into the ascending step, divided by the total supply Fx·Lt to the terrace, is (Lt/2 + w)/(Lt + u + w). -/
theorem ascending_step_capture_fraction (Lt Fx Dx u w fup : ℝ) (hLt : 0 < Lt) (hFx : 0 < Fx) (hDx : 0 < Dx) (hu : 0 < u)
    (hw : 0 < w) (efup : fup = (Lt / 2 + w) / (Lt + u + w)) :
    Dx * deriv (fun x ↦ Fx * Lt / Dx * (Lt / 2 + w) / (Lt + u + w) * (x + u) - Fx * x ^ 2 / (2 * Dx)) 0 / (Fx * Lt) = fup := by
  subst efup
  have hder : HasDerivAt (fun x ↦ Fx * Lt / Dx * (Lt / 2 + w) / (Lt + u + w) * (x + u) - Fx * x ^ 2 / (2 * Dx)) _ 0 :=
    (((hasDerivAt_id' _).add_const u).const_mul (Fx * Lt / Dx * (Lt / 2 + w) / (Lt + u + w))).fun_sub ((((hasDerivAt_id' _).fun_pow 2).const_mul Fx).div_const (2 * Dx))
  rw [hder.deriv]
  field_simp
  ring

/-- For unequal attachment lengths, 1/(2·fup − 1) equals (Lt + u + w)/(w − u), which is linear in the terrace width. -/
theorem transformed_capture_fraction_linear_in_width (Lt u w fup : ℝ) (hLt : 0 < Lt) (hu : 0 < u) (hw : 0 < w) (hne : 2 * fup - 1 ≠ 0)
    (hne1 : w - u ≠ 0) (efup : fup = (Lt / 2 + w) / (Lt + u + w)) :
    1 / (2 * fup - 1) = (Lt + u + w) / (w - u) := by
  subst efup
  grind

/-- The derivative of the inferred descending-step attachment length with respect to ya, at fixed yb and fixed widths, is Ds·(dds + Lb/2)/(Lb − La). -/
theorem deriv_descending_attachment_length_wrt_ya (La Lb ya yb Ds Ss dds : ℝ) (hLa : 0 < La) (hLb : 0 < Lb) (hya : 0 < ya) (hyb : 0 < yb)
    (hne : yb - ya ≠ 0) (hne1 : Lb - La ≠ 0) (eDs : Ds = (Lb - La) / (yb - ya))
    (eSs : Ss = ya * Ds - La) (edds : dds = (Ss + Ds) / 2) :
    deriv (fun ya ↦ (ya * ((Lb - La) / (yb - ya)) - La + (Lb - La) / (yb - ya)) / 2) ya = Ds * (dds + Lb / 2) / (Lb - La) := by
  subst edds eSs eDs
  have hder : HasDerivAt (fun ya ↦ (ya * ((Lb - La) / (yb - ya)) - La + (Lb - La) / (yb - ya)) / 2) _ ya :=
    ((((hasDerivAt_id' _).fun_mul ((hasDerivAt_const _ (Lb - La)).fun_div ((hasDerivAt_id' _).const_sub yb) hne)).sub_const La).fun_add ((hasDerivAt_const _ (Lb - La)).fun_div ((hasDerivAt_id' _).const_sub yb) hne)).div_const 2
  rw [hder.deriv]
  field_simp
  ring

/-- The derivative of the inferred descending-step attachment length with respect to yb, at fixed ya and fixed widths, is −Ds·(dds + La/2)/(Lb − La). -/
theorem deriv_descending_attachment_length_wrt_yb (La Lb ya yb Ds Ss dds : ℝ) (hLa : 0 < La) (hLb : 0 < Lb) (hya : 0 < ya) (hyb : 0 < yb)
    (hne : yb - ya ≠ 0) (hne1 : Lb - La ≠ 0) (eDs : Ds = (Lb - La) / (yb - ya))
    (eSs : Ss = ya * Ds - La) (edds : dds = (Ss + Ds) / 2) :
    deriv (fun yb ↦ (ya * ((Lb - La) / (yb - ya)) - La + (Lb - La) / (yb - ya)) / 2) yb = (-Ds) * (dds + La / 2) / (Lb - La) := by
  subst edds eSs eDs
  have hder : HasDerivAt (fun yb ↦ (ya * ((Lb - La) / (yb - ya)) - La + (Lb - La) / (yb - ya)) / 2) _ yb :=
    (((((hasDerivAt_const _ (Lb - La)).fun_div ((hasDerivAt_id' _).sub_const ya) hne).const_mul ya).sub_const La).fun_add ((hasDerivAt_const _ (Lb - La)).fun_div ((hasDerivAt_id' _).sub_const ya) hne)).div_const 2
  rw [hder.deriv]
  field_simp
  ring

/-- The derivative of the inferred ascending-step attachment length with respect to ya, at fixed yb and fixed widths, is Ds·(dus + Lb/2)/(Lb − La). -/
theorem deriv_ascending_attachment_length_wrt_ya (La Lb ya yb Ds Ss dus : ℝ) (hLa : 0 < La) (hLb : 0 < Lb) (hya : 0 < ya) (hyb : 0 < yb)
    (hne : yb - ya ≠ 0) (hne1 : Lb - La ≠ 0) (eDs : Ds = (Lb - La) / (yb - ya))
    (eSs : Ss = ya * Ds - La) (edus : dus = (Ss - Ds) / 2) :
    deriv (fun ya ↦ (ya * ((Lb - La) / (yb - ya)) - La - (Lb - La) / (yb - ya)) / 2) ya = Ds * (dus + Lb / 2) / (Lb - La) := by
  subst edus eSs eDs
  have hder : HasDerivAt (fun ya ↦ (ya * ((Lb - La) / (yb - ya)) - La - (Lb - La) / (yb - ya)) / 2) _ ya :=
    ((((hasDerivAt_id' _).fun_mul ((hasDerivAt_const _ (Lb - La)).fun_div ((hasDerivAt_id' _).const_sub yb) hne)).sub_const La).fun_sub ((hasDerivAt_const _ (Lb - La)).fun_div ((hasDerivAt_id' _).const_sub yb) hne)).div_const 2
  rw [hder.deriv]
  field_simp
  ring

/-- The derivative of the inferred ascending-step attachment length with respect to yb, at fixed ya and fixed widths, is −Ds·(dus + La/2)/(Lb − La). -/
theorem deriv_ascending_attachment_length_wrt_yb (La Lb ya yb Ds Ss dus : ℝ) (hLa : 0 < La) (hLb : 0 < Lb) (hya : 0 < ya) (hyb : 0 < yb)
    (hne : yb - ya ≠ 0) (hne1 : Lb - La ≠ 0) (eDs : Ds = (Lb - La) / (yb - ya))
    (eSs : Ss = ya * Ds - La) (edus : dus = (Ss - Ds) / 2) :
    deriv (fun yb ↦ (ya * ((Lb - La) / (yb - ya)) - La - (Lb - La) / (yb - ya)) / 2) yb = (-Ds) * (dus + La / 2) / (Lb - La) := by
  subst edus eSs eDs
  have hder : HasDerivAt (fun yb ↦ (ya * ((Lb - La) / (yb - ya)) - La - (Lb - La) / (yb - ya)) / 2) _ yb :=
    (((((hasDerivAt_const _ (Lb - La)).fun_div ((hasDerivAt_id' _).sub_const ya) hne).const_mul ya).sub_const La).fun_sub ((hasDerivAt_const _ (Lb - La)).fun_div ((hasDerivAt_id' _).sub_const ya) hne)).div_const 2
  rw [hder.deriv]
  field_simp
  ring

/-- The ratio of the inferred descending-step attachment length to the ascending-step one is (y0s + 1)/(y0s − 1). -/
theorem attachment_length_ratio_from_intercept (La Lb ya yb Ds Ss dds dus y0s : ℝ) (hLa : 0 < La) (hLb : 0 < Lb) (hya : 0 < ya)
    (hyb : 0 < yb) (hne : yb - ya ≠ 0) (hne1 : Lb - La ≠ 0) (hne2 : dus ≠ 0)
    (hne3 : y0s - 1 ≠ 0) (eDs : Ds = (Lb - La) / (yb - ya)) (eSs : Ss = ya * Ds - La)
    (edds : dds = (Ss + Ds) / 2) (edus : dus = (Ss - Ds) / 2)
    (ey0s : y0s = (Lb * ya - La * yb) / (Lb - La)) :
    dds / dus = (y0s + 1) / (y0s - 1) := by
  subst ey0s edus edds eSs eDs
  field_simp
  ring

end IndiumCaptureAtTheTwoSteps
